import Mathlib

/-!
# Void-free filling depth of a cylindrical via with a conserved accelerator

Metal grows on the flat floor and the straight side wall of a cylindrical via. The growth speed is proportional to the local accelerator coverage up to one monolayer and constant above it. Below one monolayer, the accelerator stays on the advancing surface, and the rising floor takes up the accelerator of the wall it covers. The via fills without a void if the floor reaches the mouth no later than the wall closes.

Floor and wall start with the same coverage a, as a fraction of a monolayer, with 0 < a < 1. The open radius divided by the initial radius is x, and etax is the height the floor has risen by the time the open radius is x, divided by the initial radius. The maximum void-free depth divided by the initial radius is 1/√a − 1/2 + a/2.
-/

open Real

namespace VoidFreeFillingDepthOfA

/-- If the floor has risen by etax = (1/x² − 1)/2, the floor coverage below one monolayer, a(1 + 2 etax)/x², equals a/x⁴. -/
theorem floor_coverage_eq_initial_coverage_div_radius_pow_four (x a etax : ℝ) (hx : 0 < x) (ha : 0 < a) (eetax : etax = (1 / x ^ 2 - 1) / 2) :
    a * (1 + 2 * etax) / x ^ 2 = a / x ^ 4 := by
  subst eetax
  ring

/-- The derivative of the maximum void-free depth, in units of the initial radius, with respect to the initial coverage a is −(1/(√a)³ − 1)/2. -/
theorem deriv_max_depth_wrt_initial_coverage (a : ℝ) (ha : 0 < a) :
    deriv (fun a ↦ 1 / √a - 1 / 2 + a / 2) a = (-(1 / (√a) ^ 3 - 1)) / 2 := by
  have hder : HasDerivAt (fun a ↦ 1 / √a - 1 / 2 + a / 2) _ a :=
    (((hasDerivAt_const _ 1).fun_div ((hasDerivAt_id' _).sqrt (by positivity)) (by positivity)).sub_const (1 / 2)).fun_add ((hasDerivAt_id' _).div_const 2)
  rw [hder.deriv]
  ring

end VoidFreeFillingDepthOfA
